import Mathlib

/-!
# Spin weights of an unrestricted Hartree–Fock determinant and stretched N₂

An unrestricted Hartree–Fock determinant with spin projection M superposes total spins S, each weighted by its component's squared norm. Up and down orbitals form pairs with overlaps T; a pair is broken if x=1−T² is positive. The weights follow from spin rotation through an angle β, with u=sin²(β/2). For pp fully broken pairs (T=0), with S=Sp and M=Mp, the weight ratio of spin Sp+1 to spin Sp is taken as (2Sp+3)(pp+Mp−Sp)/[(2Sp+1)(pp+Mp+Sp+2)].

N₂ is modelled with M=0 and three broken 2p pairs. Their x values x1, x2, x3 have elementary symmetric polynomials el1, el2, el3; el1 is the spin contamination. The formulas for the singlet, triplet, quintet and septet weights w0, w1, w2, w3 are premises. When two pairs are fully broken, y is the third pair's squared overlap, so (x1,x2,x3)=(1,1,1−y).
-/

open Real

namespace SpinWeightsOfAnUnrestrictedHartree

/-- For u > 0, the derivative of u(1−u)² with respect to u is (1−u)(1−3u). This is the derivative in Rodrigues' formula for the rotation function with S = 3/2 and M = 1/2. -/
theorem rodrigues_derivative_for_doublet_to_quartet (u : ℝ) (hu : 0 < u) :
    deriv (fun u ↦ u * (1 - u) ^ 2) u = (1 - u) * (1 - 3 * u) := by
  have hder : HasDerivAt (fun u ↦ u * (1 - u) ^ 2) _ u :=
    (hasDerivAt_id' _).fun_mul (((hasDerivAt_id' _).const_sub 1).fun_pow 2)
  rw [hder.deriv]
  ring

/-- For fully broken pairs and positive Sp, Mp and pp, the numerator of the weight ratio of spin Sp+1 to spin Sp exceeds its denominator by the signed amount 2[pp + Mp + 1 − 2(Sp+1)²]. -/
theorem neighbour_weight_ratio_numerator_minus_denominator (Sp Mp pp : ℝ) (hSp : 0 < Sp) (hMp : 0 < Mp) (hpp : 0 < pp) :
    (2 * Sp + 3) * (pp + Mp - Sp) - (2 * Sp + 1) * (pp + Mp + Sp + 2) = 2 * (pp + Mp + 1 - 2 * (Sp + 1) ^ 2) := by
  ring

/-- For three broken pairs at M = 0, the singlet, triplet, quintet and septet weights sum to 1. -/
theorem three_pair_weights_sum_to_one (x1 x2 x3 el1 el2 el3 w0 w1 w2 w3 : ℝ) (hx1 : 0 < x1) (hx2 : 0 < x2) (hx3 : 0 < x3)
    (eel1 : el1 = x1 + x2 + x3) (eel2 : el2 = x1 * x2 + x1 * x3 + x2 * x3)
    (eel3 : el3 = x1 * x2 * x3) (ew0 : w0 = 1 - el1 / 2 + el2 / 3 - el3 / 4)
    (ew1 : w1 = el1 / 2 - el2 / 2 + 9 * el3 / 20) (ew2 : w2 = el2 / 6 - el3 / 4)
    (ew3 : w3 = el3 / 20) :
    w0 + w1 + w2 + w3 = 1 := by
  subst ew3 ew2 ew1 ew0 eel3 eel2 eel1
  ring

/-- For three broken pairs at M = 0, the weighted sum of S(S+1), namely 2·w1 + 6·w2 + 12·w3, equals the spin contamination el1 = x1 + x2 + x3. -/
theorem three_pair_mean_spin_squared_eq_contamination (x1 x2 x3 el1 el2 el3 w1 w2 w3 : ℝ) (hx1 : 0 < x1) (hx2 : 0 < x2) (hx3 : 0 < x3)
    (eel1 : el1 = x1 + x2 + x3) (eel2 : el2 = x1 * x2 + x1 * x3 + x2 * x3)
    (eel3 : el3 = x1 * x2 * x3) (ew1 : w1 = el1 / 2 - el2 / 2 + 9 * el3 / 20)
    (ew2 : w2 = el2 / 6 - el3 / 4) (ew3 : w3 = el3 / 20) :
    2 * w1 + 6 * w2 + 12 * w3 = el1 := by
  subst ew3 ew2 ew1 eel3 eel2 eel1
  ring

/-- With two pairs fully broken and a third of squared overlap y, the singlet weight 1 − el1/2 + el2/3 − el3/4 equals (1 + y/3)/4. -/
theorem singlet_weight_with_one_residual_overlap (y : ℝ) (hy : 0 < y) :
    1 - (1 + 1 + (1 - y)) / 2 + (1 * 1 + 1 * (1 - y) + 1 * (1 - y)) / 3 - 1 * 1 * (1 - y) / 4 = (1 + y / 3) / 4 := by
  ring

/-- With two pairs fully broken and a third of squared overlap y, the triplet weight el1/2 − el2/2 + 9·el3/20 equals (9/20)(1 + y/9). -/
theorem triplet_weight_with_one_residual_overlap (y : ℝ) (hy : 0 < y) :
    (1 + 1 + (1 - y)) / 2 - (1 * 1 + 1 * (1 - y) + 1 * (1 - y)) / 2 + 9 * (1 * 1 * (1 - y)) / 20 = 9 * (1 + y / 9) / 20 := by
  ring

/-- With two pairs fully broken and a third of squared overlap y, the quintet weight el2/6 − el3/4 equals (1 − y/3)/4. -/
theorem quintet_weight_with_one_residual_overlap (y : ℝ) (hy : 0 < y) :
    (1 * 1 + 1 * (1 - y) + 1 * (1 - y)) / 6 - 1 * 1 * (1 - y) / 4 = (1 - y / 3) / 4 := by
  ring

/-- For three broken pairs at M = 0, the singlet weight minus the triplet weight equals 1 − el1 + 5·el2/6 − 7·el3/10. -/
theorem three_pair_singlet_minus_triplet_weight (x1 x2 x3 el1 el2 el3 w0 w1 : ℝ) (hx1 : 0 < x1) (hx2 : 0 < x2) (hx3 : 0 < x3)
    (eel1 : el1 = x1 + x2 + x3) (eel2 : el2 = x1 * x2 + x1 * x3 + x2 * x3)
    (eel3 : el3 = x1 * x2 * x3) (ew0 : w0 = 1 - el1 / 2 + el2 / 3 - el3 / 4)
    (ew1 : w1 = el1 / 2 - el2 / 2 + 9 * el3 / 20) :
    w0 - w1 = 1 - el1 + 5 * el2 / 6 - 7 * el3 / 10 := by
  subst ew1 ew0 eel3 eel2 eel1
  ring

end SpinWeightsOfAnUnrestrictedHartree
